import Mathlib

/-!
# Activation energy of a dissociation in the low-pressure limit

A molecule of s classical harmonic oscillators, dilute in an ideal bath gas M at temperature T, dissociates above the bond energy E₀. Collisions are strong, with rate coefficient Z ∝ √T. In the low-pressure limit the first-order rate coefficient is λ = k₀[M], with k₀ = Z·xˢ⁻¹e⁻ˣS/(s−1)!, x = E₀/(k_BT) and S = 1 + (s−1)/x + … (s terms). The activation energy Eₐ = k_BT²·d(ln k₀)/dT obeys (Eₐ − E₀)/(k_BT) = 1/2 − x(1 − 1/S). For s = 1 at constant pressure, [M] ∝ 1/T gives λ ∝ √T·e⁻ˣ/T. These relations are taken as given.

In the theorems, xx is the reduced threshold x, th is the thermal energy k_BT, and E1 is the bond energy E₀; all are positive. The derivative is taken with respect to th.
-/

open Real

namespace ActivationEnergyOfADissociationIn

/-- For S = 1 + 1/x, the value for two oscillators, and x > 0, the term x(1 − 1/S) equals x/(x + 1). -/
theorem activation_energy_lowering_term_for_two_oscillators (xx : ℝ) (hxx : 0 < xx) :
    xx * (1 - 1 / (1 + 1 / xx)) = xx / (xx + 1) := by
  field_simp
  ring

/-- A rate coefficient of the form √(k_BT)·exp(−E₀/(k_BT))/(k_BT), that of one oscillator at constant pressure up to a constant factor, has the activation energy E₀ − k_BT/2. The activation energy is taken as (k_BT)² times the derivative of the coefficient's logarithm with respect to k_BT. -/
theorem constant_pressure_activation_energy_for_one_oscillator (th E1 : ℝ) (hth : 0 < th) (hE1 : 0 < E1) :
    th ^ 2 * deriv (fun th ↦ log (√th * exp ((-E1) / th) / th)) th = E1 - th / 2 := by
  have hder : HasDerivAt (fun th ↦ log (√th * exp ((-E1) / th) / th)) _ th :=
    ((((hasDerivAt_id' _).sqrt (by positivity)).fun_mul ((hasDerivAt_const _ (-E1)).fun_div (hasDerivAt_id' _) (by positivity)).exp).fun_div (hasDerivAt_id' _) (by positivity)).log (by positivity)
  rw [hder.deriv]
  field_simp
  rw [Real.sq_sqrt (by positivity)]
  ring

end ActivationEnergyOfADissociationIn
